import Mathlib

/-!
# Threshold behaviour of a bound state: the free d-wave solution and a rational fit of the coupling

A particle of mass m in a short-range central potential feels an added attraction −λU, which binds a state in partial wave l above a threshold coupling λ₀. Lengths are in a unit R and energies in ħ²/(2mR²). The variable x is κ, where the energy is E = −κ², and r is the radius.

For l = 2, ff is the regular solution of the free radial equation −u″ + 6u/r² = −κ²u, starting as r³, and wf is the decaying solution e^(−κr)(1 + κr + κ²r²/3)/r². Both enter through their explicit formulas.

For l ≥ 1, fit is a rational approximation, taken as a premise, to λ(κ)/λ₀, where λ(κ) is the coupling that produces a state with given κ. Its real parameters a and b place its zeros at κ = −a² ± i|b|.
-/

open Real

namespace ThresholdBehaviourOfABoundState

/-- For l = 2, κ > 0 and r > 0, the part of the decaying free solution that is odd in κ, half the difference of its values at κ and −κ, equals −κ⁵/45 times the regular free solution. -/
theorem d_wave_decaying_solution_odd_part (x r ff wf : ℝ) (hx : 0 < x) (hr : 0 < r)
    (eff : ff = 15 * ((x ^ 2 * r ^ 2 + 3) * sinh (x * r) - 3 * x * r * cosh (x * r)) / (x ^ 5 * r ^ 2))
    (ewf : wf = exp ((-x) * r) * (1 + x * r + x ^ 2 * r ^ 2 / 3) / r ^ 2) :
    (wf - exp ((-(-x)) * r) * (1 + (-x) * r + (-x) ^ 2 * r ^ 2 / 3) / r ^ 2) / 2 = (-x ^ 5) * ff / 45 := by
  subst ewf eff
  simp only [Real.sinh_eq, Real.cosh_eq, Real.tanh_eq_sinh_div_cosh]
  field_simp
  ring

/-- For positive κ, a and b, the rational fit (κ² + 2a²κ + a⁴ + b²)/(a⁴ + b² + 2a²κ) for λ/λ₀ equals 1 + κ²/(a⁴ + b² + 2a²κ). -/
theorem coupling_fit_eq_one_add_kappa_sq_div_linear (x a b fit : ℝ) (hx : 0 < x) (ha : 0 < a) (hb : 0 < b)
    (efit : fit = (x ^ 2 + 2 * a ^ 2 * x + a ^ 4 + b ^ 2) / (a ^ 4 + b ^ 2 + 2 * a ^ 2 * x)) :
    fit = 1 + x ^ 2 / (a ^ 4 + b ^ 2 + 2 * a ^ 2 * x) := by
  subst efit
  field_simp
  ring

end ThresholdBehaviourOfABoundState
